import Mathlib

/-!
# Cutoff renormalisation of a contact coupling

Two distinguishable nonrelativistic particles in three dimensions, with reduced mass mu (μ), interact through a contact coupling C₀ restricted to relative wave numbers below the cutoff Lam (Λ). The symbol hb is ħ and a is the scattering length. The T matrix between plane waves inside the cutoff is τ, with 1/τ = 1/C₀ − Π, where the bubble Π describes free propagation between two contacts. Two results are taken as premises. Holding a fixed requires C₀ = (2πħ²a/μ)/(1 − 2Λa/π). At the negative energy E = −ħ²κ²/(2μ), where kap is the wave number κ, the bubble is Π = −[μ/(π²ħ²)][Λ − κ arctan(Λ/κ)]. The theorems are algebraic steps with these expressions, for positive a, Λ, μ, ħ and κ.
-/

open Real

namespace CutoffRenormalisationOfAContactCoupling

/-- For a > 0, the reciprocal of the coupling C₀ = (2πħ²a/μ)/(1 − 2Λa/π) equals μ/(2πħ²a) − μΛ/(π²ħ²). -/
theorem inverse_coupling_at_fixed_scattering_length (Lam a mu hb : ℝ) (hLam : 0 < Lam) (ha : 0 < a) (hmu : 0 < mu) (hhb : 0 < hb) :
    (1 - 2 * Lam * a / π) / (2 * π * hb ^ 2 * a / mu) = mu / (2 * π * hb ^ 2 * a) - mu * Lam / (π ^ 2 * hb ^ 2) := by
  field_simp

/-- For a > 0, inserting 1/C₀ = μ/(2πħ²a) − μΛ/(π²ħ²) and the negative-energy bubble Π into the scaled inverse T matrix (2πħ²/μ)(1/C₀ − Π) gives 1/a − (2κ/π) arctan(Λ/κ). -/
theorem inverse_t_matrix_at_negative_energy (kap Lam a mu hb : ℝ) (hkap : 0 < kap) (hLam : 0 < Lam) (ha : 0 < a) (hmu : 0 < mu)
    (hhb : 0 < hb) :
    2 * π * hb ^ 2 / mu * (mu / (2 * π * hb ^ 2 * a) - mu * Lam / (π ^ 2 * hb ^ 2) + mu / (π ^ 2 * hb ^ 2) * (Lam - kap * arctan (Lam / kap))) = 1 / a - 2 * kap / π * arctan (Lam / kap) := by
  field_simp
  ring

end CutoffRenormalisationOfAContactCoupling
